import Mathlib

/-!
# Steady hydrogen coverage of a silicon surface growing from silane

A silicon film grows from silane on a surface with N adsorption sites per unit area. The coverage θ is the number of hydrogen atoms per site. Silane is taken up at the rate F s (1 − θ)² per unit area, where F is the flux of silane molecules and s their reaction probability on a bare surface. Each molecule taken up leaves four hydrogen atoms on the surface, and hydrogen atoms leave at the rate k_d N θ per unit area.

The symbol a is 4 F s/(k_d N), and Sx is √(1 + 4a). The coverage is stationary where a(1 − θ)² − θ = 0; thx is the smaller root of this equation, the steady coverage, and thp is the larger root. For a single site in steady growth, xx is the mean bare period divided by the mean filled period.
-/

open Real

namespace SteadyHydrogenCoverageOfASilicon

/-- The steady hydrogen coverage (1 + 2a − Sx)/(2a) equals (Sx − 1)/(Sx + 1). -/
theorem steady_coverage_eq_ratio (a Sx thx : ℝ) (ha : 0 < a) (eSx : Sx = √(1 + 4 * a))
    (ethx : thx = (1 + 2 * a - Sx) / (2 * a)) :
    thx = (Sx - 1) / (Sx + 1) := by
  subst ethx eSx
  grind

/-- The product of the two roots thx and thp of the stationary coverage equation is 1. -/
theorem stationary_coverages_mul_eq_one (a Sx thp thx : ℝ) (ha : 0 < a) (eSx : Sx = √(1 + 4 * a))
    (ethp : thp = (1 + 2 * a + Sx) / (2 * a)) (ethx : thx = (1 + 2 * a - Sx) / (2 * a)) :
    thx * thp = 1 := by
  subst ethx ethp eSx
  grind

/-- The ratio of the mean bare period to the mean filled period, xx = 2/(Sx − 1), satisfies the quadratic equation a xx² = xx + 1. -/
theorem bare_to_filled_ratio_satisfies_quadratic (a Sx xx : ℝ) (ha : 0 < a) (hne : Sx - 1 ≠ 0) (eSx : Sx = √(1 + 4 * a))
    (exx : xx = 2 / (Sx - 1)) :
    a * xx ^ 2 = xx + 1 := by
  subst exx eSx
  grind

end SteadyHydrogenCoverageOfASilicon
